import Mathlib

/-!
# Sideband mismatches and conversion cycles in an acoustically driven two-mode isolator

A travelling index modulation of angular frequency Om and signed wavenumber qs couples two modes of a waveguide. Light enters in mode 1, forward or backward, at the same optical frequency ω, where mode 1 has propagation constant k1. The propagation constant of mode 2 is taken as quadratic in angular frequency: b0, b1 and b2 are its value and its first and second derivatives with respect to angular frequency, all at ω. The value of qs phase-matches forward conversion to mode 2 at ω + Om. A mismatch is the wavenumber of mode 2 minus that of the driving term, both taken along the light's path.

For full forward and zero backward conversion, the forward light goes through j + 1/2 conversion cycles, and the backward light through a whole number of cycles, here j + 1.
-/

open Real

namespace SidebandMismatchesAndConversionCyclesIn

/-- For backward light converted to mode 2 at ω − Om, the mismatch is −2·b1·Om. -/
theorem backward_downshifted_mismatch (k1 b0 b1 b2 Om qs : ℝ) (hk1 : 0 < k1) (hb0 : 0 < b0) (hb1 : 0 < b1) (hb2 : 0 < b2)
    (hOm : 0 < Om) (eqs : qs = b0 + b1 * Om + b2 * Om ^ 2 / 2 - k1) :
    b0 + b1 * (-Om) + b2 * (-Om) ^ 2 / 2 - k1 - qs = (-2) * b1 * Om := by
  subst eqs
  ring

/-- For forward light converted to mode 2 at ω − Om, the mismatch is 2·qs − 2·b1·Om. -/
theorem forward_downshifted_mismatch (k1 b0 b1 b2 Om qs : ℝ) (hk1 : 0 < k1) (hb0 : 0 < b0) (hb1 : 0 < b1) (hb2 : 0 < b2)
    (hOm : 0 < Om) (eqs : qs = b0 + b1 * Om + b2 * Om ^ 2 / 2 - k1) :
    b0 + b1 * (-Om) + b2 * (-Om) ^ 2 / 2 - k1 + qs = 2 * qs - 2 * b1 * Om := by
  subst eqs
  ring

/-- The square of the backward cycle number j + 1 exceeds the square of the forward cycle number j + 1/2 by j + 3/4. -/
theorem difference_of_squared_cycle_numbers (j : ℝ) :
    (j + 1) ^ 2 - (j + 1 / 2) ^ 2 = j + 3 / 4 := by
  ring

end SidebandMismatchesAndConversionCyclesIn
